import Mathlib

/-!
# Dodson–Tsao strain relaxation: partial fractions and initial condition

A metastable strained film, such as SiGe on silicon, relaxes by dislocation glide at fixed thickness and temperature. The relieved strain γ is assumed to obey the Dodson–Tsao equation dγ/dt = K (Es − γ)² (γ + gs) with γ(0) = 0, which takes the glide velocity proportional to the excess stress. Here t is time, K is a rate constant, Es > 0 is the misfit minus the equilibrium residual strain, and gs > 0 is a strain standing for the dislocation sources present at the start. The excess strain x = Es − γ falls from Es towards zero.

Separating variables gives K t as the integral of 1/[y² (Es + gs − y)] over y from x to Es. Its closed form is

K t = (1/x − 1/Es)/(Es + gs) + log[Es (Es + gs − x)/(x gs)]/(Es + gs)²,

where log is the natural logarithm.
-/

open Real

namespace DodsonTsaoStrainRelaxationPartialFractions

/-- For positive x, Es and gs and nonzero denominators, the integrand 1/[x² (A − x)] of the relaxation time, with A = Es + gs, splits into the partial fractions 1/(A x²) + 1/(A² x) + 1/[A² (A − x)]. -/
theorem relaxation_time_integrand_partial_fractions (x Es gs : ℝ) (hx : 0 < x) (hEs : 0 < Es) (hgs : 0 < gs)
    (hne : x ^ 2 * (Es + gs - x) ≠ 0) (hne1 : (Es + gs) ^ 2 * (Es + gs - x) ≠ 0) :
    1 / (x ^ 2 * (Es + gs - x)) = 1 / ((Es + gs) * x ^ 2) + 1 / ((Es + gs) ^ 2 * x) + 1 / ((Es + gs) ^ 2 * (Es + gs - x)) := by
  grind

/-- The closed-form expression for K t is zero at x = Es, where no strain has yet been relieved. -/
theorem closed_form_time_vanishes_at_initial_strain (Es gs : ℝ) (hEs : 0 < Es) (hgs : 0 < gs) :
    (1 / Es - 1 / Es) / (Es + gs) + log (Es * (Es + gs - Es) / (Es * gs)) / (Es + gs) ^ 2 = 0 := by
  norm_num

end DodsonTsaoStrainRelaxationPartialFractions
